import Mathlib

/-!
# Resonance field and tuning rate of a laser magnetic resonance line in a ²Σ molecule

A ²Σ molecule without hyperfine structure has the Hamiltonian W + g N·S + x S_z (ħ = 1). Here W is the spin-free energy, g > 0 is the spin–rotation constant (an energy), and x = g_s μ_B B is the electron-spin Zeeman energy in the field B, with the same g_s in both levels. Consider the lines from N = 0, M = −1/2 to the two N = 1, M = −1/2 states, whose separation is Δ = √(9g²/4 − gx + x²). The offset y of the photon energy from the spin-free transition energy obeys y = −g/4 + x/2 ± Δ/2; positive y belongs to the spin-flip line (upper sign). Squaring gives the resonance condition (2y + g/2 − x)² = Δ², solved by x(y) = (y + g)(y − g/2)/y. The dimensionless tuning rate is dy/dx.
-/

open Real

namespace ResonanceFieldAndTuningRateOf

/-- For positive x, g and y, the two sides of the squared resonance condition, (2y + g/2 − x)² and 9g²/4 − gx + x², differ by 4y² + 2gy − 2g² − 4xy, which is linear in the Zeeman energy x. -/
theorem squared_resonance_condition_linear_in_zeeman_energy (x g y : ℝ) (hx : 0 < x) (hg : 0 < g) (hy : 0 < y) :
    (2 * y + g / 2 - x) ^ 2 - (9 * g ^ 2 / 4 - g * x + x ^ 2) = 4 * y ^ 2 + 2 * g * y - 2 * g ^ 2 - 4 * x * y := by
  ring

/-- For positive g and y, the tuning rate, taken as the reciprocal of the derivative of the resonant Zeeman energy x(y) = (y + g)(y − g/2)/y with respect to the offset y, equals 2y²/(2y² + g²). The derivative is assumed to be nonzero. -/
theorem tuning_rate_in_terms_of_offset (g y : ℝ) (hg : 0 < g) (hy : 0 < y)
    (hne : deriv (fun y ↦ (y + g) * (y - g / 2) / y) y ≠ 0) :
    1 / deriv (fun y ↦ (y + g) * (y - g / 2) / y) y = 2 * y ^ 2 / (2 * y ^ 2 + g ^ 2) := by
  have hder : HasDerivAt (fun y ↦ (y + g) * (y - g / 2) / y) _ y :=
    (((hasDerivAt_id' _).add_const g).fun_mul ((hasDerivAt_id' _).sub_const (g / 2))).fun_div (hasDerivAt_id' _) (by positivity)
  rw [hder.deriv]
  grind

end ResonanceFieldAndTuningRateOf
